import Mathlib

/-!
# Oxygen potential and phase balance of two solids that form a mixed oxide

Pure solids A, B, AOₘ, BOₙ and the mixed oxide ABᵣOₘ₊ᵣₙ exchange O₂ with a gas at fixed temperature and pressure. The oxygen potential per mole of O₂ is g = RT ln(p(O₂)/1 bar); A coexists with AOₘ at ga, B with BOₙ at gb. The standard Gibbs energy of AOₘ + r BOₙ → ABᵣOₘ₊ᵣₙ is d. Equilibrium minimises Ω = G(solids) − μ(O₂)·N, with N the moles of O₂ bound. Up to a constant, each phase contributes per mole its Gibbs energy of formation from A, B and O₂ at g: zero for A and B, and fAO, fBO, fM for AOₘ, BOₙ and the mixed oxide, whose expressions are hypotheses. Element B totals nb moles; x1, x2, x3 and y are the moles of AOₘ, elemental B, mixed oxide and BOₙ.
-/

open Real

namespace OxygenPotentialAndPhaseBalanceOf

/-- Starting from metallic A and nb moles of BOₙ, forming x1 moles of AOₘ, x2 moles of B and x3 moles of mixed oxide changes Ω by x1·m(ga − g)/2 + x2·n(g − gb)/2 + x3·[m(ga − g)/2 + d]. -/
theorem potential_change_from_metal_and_oxide (m n r x1 x2 x3 nb ga gb d g fAO fBO fM : ℝ) (hm : 0 < m) (hn : 0 < n) (hr : 0 < r)
    (hx1 : 0 < x1) (hx2 : 0 < x2) (hx3 : 0 < x3) (hnb : 0 < nb)
    (efAO : fAO = m * (ga - g) / 2) (efBO : fBO = n * (gb - g) / 2)
    (efM : fM = fAO + r * fBO + d) :
    x1 * fAO + x3 * fM + (nb - x2 - r * x3) * fBO - nb * fBO = x1 * m * (ga - g) / 2 + x2 * n * (g - gb) / 2 + x3 * (m * (ga - g) / 2 + d) := by
  subst efM efBO efAO
  ring

/-- The exchange reaction A + (r + m/n) BOₙ → ABᵣOₘ₊ᵣₙ + (m/n) B has the Gibbs energy d + m(ga − gb)/2 per mole of A, independent of the oxygen potential g. -/
theorem exchange_reaction_gibbs_energy (m n r ga gb d g fBO fAO fM : ℝ) (hm : 0 < m) (hn : 0 < n) (hr : 0 < r)
    (efBO : fBO = n * (gb - g) / 2) (efAO : fAO = m * (ga - g) / 2)
    (efM : fM = fAO + r * fBO + d) :
    fM - (r + m / n) * fBO = d + m * (ga - gb) / 2 := by
  subst efM efAO efBO
  field_simp
  ring

/-- Starting from metallic A with all B bound in nb/r moles of mixed oxide, forming x1 moles of AOₘ, x2 moles of B and y moles of BOₙ changes Ω by x1·m(ga − g)/2 + x2·n(g − gb)/2 − ((x2 + y)/r)·[m(ga − g)/2 + d]. -/
theorem potential_change_from_metal_and_mixed_oxide (m n r x1 x2 y nb ga gb d g fAO fBO fM : ℝ) (hm : 0 < m) (hn : 0 < n) (hr : 0 < r)
    (hx1 : 0 < x1) (hx2 : 0 < x2) (hy : 0 < y) (hnb : 0 < nb) (efAO : fAO = m * (ga - g) / 2)
    (efBO : fBO = n * (gb - g) / 2) (efM : fM = fAO + r * fBO + d) :
    x1 * fAO + y * fBO + (nb - x2 - y) / r * fM - nb / r * fM = x1 * m * (ga - g) / 2 + x2 * n * (g - gb) / 2 - (x2 + y) / r * (m * (ga - g) / 2 + d) := by
  subst efM efBO efAO
  field_simp
  ring

end OxygenPotentialAndPhaseBalanceOf
